import Mathlib

/-!
# Ignition limit of an exothermic etch on a membrane

A film on a thermally isolated membrane has uniform temperature T. It is etched at the Arrhenius rate R(T) = R∞·exp(−E/(k_B·T)), releasing heat Q per volume removed. In a steady state Q·R(T) = hs·(T−Tb), where hs is the constant cooling coefficient and Tb is the absolute temperature without reaction heat.

Es = E/k_B is the activation energy expressed as a temperature, As = Q·R∞, and e1 = Tb/Es. The dimensionless temperature rise is t = Es·(T−Tb)/Tb². The heat balance becomes ψ = F(t), with ignition parameter ψ = As·exp(−Es/Tb)·Es/(hs·Tb²) and F(t) = t·exp(−t/(1+e1·t)).

The steady-state feedback gain, the slope of reaction heating divided by that of cooling, is g = t/(1+e1·t)². The cool steady state ends at g = 1, the ignition limit. For e1 < 1/4, w = √(1−4·e1). In the theorems, log is the natural logarithm.
-/

open Real

namespace IgnitionLimitOfAnExothermicEtch

/-- At the temperature T = Tb + t·Tb²/Es with t > 0, the exponent Es·(1/Tb − 1/T) of the rate ratio R(T)/R(Tb) equals t/(1 + (Tb/Es)·t). -/
theorem arrhenius_exponent_in_dimensionless_rise (t Tb Es : ℝ) (ht : 0 < t) (hTb : 0 < Tb) (hEs : 0 < Es) :
    Es * (1 / Tb - 1 / (Tb + t * Tb ^ 2 / Es)) = t / (1 + Tb / Es * t) := by
  field_simp
  ring

/-- For positive t and e1, the derivative of ln F with respect to t is (1 − g)/t, where g = t/(1 + e1·t)² is the feedback gain. -/
theorem log_slope_of_steady_state_curve (t e1 : ℝ) (ht : 0 < t) (he1 : 0 < e1) :
    deriv (fun t ↦ log (t * exp ((-t) / (1 + e1 * t)))) t = (1 - t / (1 + e1 * t) ^ 2) / t := by
  have hder : HasDerivAt (fun t ↦ log (t * exp ((-t) / (1 + e1 * t)))) _ t :=
    ((hasDerivAt_id' _).fun_mul ((hasDerivAt_id' _).fun_neg.fun_div (((hasDerivAt_id' _).const_mul e1).const_add 1) (by positivity)).exp).log (by positivity)
  rw [hder.deriv]
  field_simp
  ring

/-- For w > 0 and e1 = (1 − w²)/4, the dimensionless rise t = 4/(1 + w)² satisfies (1 + e1·t)² = t, the condition for a feedback gain of one. -/
theorem ignition_rise_solves_unit_gain_equation (w : ℝ) (hw : 0 < w) :
    (1 + (1 - w ^ 2) / 4 * 4 / (1 + w) ^ 2) ^ 2 = 4 / (1 + w) ^ 2 := by
  field_simp
  ring

/-- At fixed As, hs and Es, the logarithmic sensitivity of the ignition parameter to the temperature without reaction heat is Tb·∂(ln ψ)/∂Tb = Es/Tb − 2. -/
theorem ignition_parameter_sensitivity_to_base_temperature (As Tb hs Es : ℝ) (hAs : 0 < As) (hTb : 0 < Tb) (hhs : 0 < hs) (hEs : 0 < Es) :
    Tb * deriv (fun Tb ↦ log (As * exp ((-Es) / Tb) * Es / (hs * Tb ^ 2))) Tb = Es / Tb - 2 := by
  have hder : HasDerivAt (fun Tb ↦ log (As * exp ((-Es) / Tb) * Es / (hs * Tb ^ 2))) _ Tb :=
    (((((hasDerivAt_const _ (-Es)).fun_div (hasDerivAt_id' _) (by positivity)).exp.const_mul As).mul_const Es).fun_div (((hasDerivAt_id' _).fun_pow 2).const_mul hs) (by positivity)).log (by positivity)
  rw [hder.deriv]
  field_simp
  ring

/-- At fixed As, hs and Tb, the logarithmic sensitivity of the ignition parameter to the activation energy is Es·∂(ln ψ)/∂Es = −(Es/Tb − 1). -/
theorem ignition_parameter_sensitivity_to_activation_energy (As Tb hs Es : ℝ) (hAs : 0 < As) (hTb : 0 < Tb) (hhs : 0 < hs) (hEs : 0 < Es) :
    Es * deriv (fun Es ↦ log (As * exp ((-Es) / Tb) * Es / (hs * Tb ^ 2))) Es = -(Es / Tb - 1) := by
  have hder : HasDerivAt (fun Es ↦ log (As * exp ((-Es) / Tb) * Es / (hs * Tb ^ 2))) _ Es :=
    (((((hasDerivAt_id' _).fun_neg.div_const Tb).exp.const_mul As).fun_mul (hasDerivAt_id' _)).div_const (hs * Tb ^ 2)).log (by positivity)
  rw [hder.deriv]
  field_simp
  ring

end IgnitionLimitOfAnExothermicEtch
